import Mathlib

/-!
# Knudsen diffusion and surface saturation in radial and straight slots

A reactant vapour enters a flat slot of uniform height Hs and coats both faces, either radially outward from a round opening of radius a or along a straight slot. Molecules collide only with the walls, which re-emit them diffusely. Uptake is irreversible and limited by diffusion, so a sharp front separates saturated from bare faces. The gas density is n0 at the entrance and zero at the front, and its profile between them is taken as steady.

In the radial slot, r is the distance from the axis of the opening and Rf is the front's distance from that axis. In the straight slot, x is the depth of the front from the entrance. Kk is the number of molecules taken up per unit area of one face at saturation, v is the mean thermal speed, n0·v/4 is the impingement rate at the entrance, and D = 2·Hs·v/3 is the Knudsen diffusivity.
-/

open Real

namespace KnudsenDiffusionAndSurfaceSaturationIn

/-- For the density profile n0·ln(Rf/r)/ln(Rf/a), the number of molecules diffusing outward through the slot at radius r per unit time is 2π·Hs·D·n0/ln(Rf/a). This rate is the same at every radius r. -/
theorem radial_inflow_of_logarithmic_density_profile (a r Rf Hs v n0 D : ℝ) (ha : 0 < a) (hr : 0 < r) (hRf : 0 < Rf) (hHs : 0 < Hs)
    (hv : 0 < v) (hn0 : 0 < n0) (hne : log (Rf / a) ≠ 0) (eD : D = 2 * Hs * v / 3) :
    (-2) * π * r * Hs * D * deriv (fun r ↦ n0 * log (Rf / r) / log (Rf / a)) r = 2 * π * Hs * D * n0 / log (Rf / a) := by
  subst eD
  have hder : HasDerivAt (fun r ↦ n0 * log (Rf / r) / log (Rf / a)) _ r :=
    ((((hasDerivAt_const _ Rf).fun_div (hasDerivAt_id' _) (by positivity)).log (by positivity)).const_mul n0).div_const (log (Rf / a))
  rw [hder.deriv]
  field_simp
  ring

/-- If the front in a straight slot reaches depth x after the time 3·Kk·x²/(8·Hs²) divided by the impingement rate n0·v/4, the uptake rate of both faces per unit width equals the diffusive inflow Hs·D·n0/x. -/
theorem straight_slot_saturation_time_satisfies_front_balance (Hs v n0 Kk x D : ℝ) (hHs : 0 < Hs) (hv : 0 < v) (hn0 : 0 < n0) (hKk : 0 < Kk)
    (hx : 0 < x) (hne : deriv (fun x ↦ 3 * Kk * x ^ 2 / (8 * Hs ^ 2) / (n0 * v / 4)) x ≠ 0)
    (eD : D = 2 * Hs * v / 3) :
    2 * Kk / deriv (fun x ↦ 3 * Kk * x ^ 2 / (8 * Hs ^ 2) / (n0 * v / 4)) x = Hs * D * n0 / x := by
  subst eD
  have hder : HasDerivAt (fun x ↦ 3 * Kk * x ^ 2 / (8 * Hs ^ 2) / (n0 * v / 4)) _ x :=
    ((((hasDerivAt_id' _).fun_pow 2).const_mul (3 * Kk)).div_const (8 * Hs ^ 2)).div_const (n0 * v / 4)
  rw [hder.deriv]
  field_simp
  ring

end KnudsenDiffusionAndSurfaceSaturationIn
